import Mathlib

/-!
# Strengths of vibrational band systems and their cold bands

Independent molecules are in thermal equilibrium at temperature T. Their vibrations are independent harmonic oscillators, rotation is omitted, and the dipole moment ends at second order. The symbols x and z are the Boltzmann factors exp(−hcν̃/kT) of two different modes, with ν̃ the mode's wavenumber. In a difference band, x belongs to the mode of lower wavenumber. The mean occupations are n(x) = x/(1−x) and n(z) = z/(1−z), and Q is the vibrational partition function.

The theorems are algebraic identities between dimensionless net strengths (absorption minus stimulated emission), whose expressions are taken as given. The strengths of a whole band system, hot bands included, and of its cold band, the member with the lowest initial level, are respectively:

fundamental: 1 and (1−x)/Q;
first overtone: 1+2n(x) and (1−x²)/Q;
sum: 1+n(x)+n(z) and (1−xz)/Q;
difference: n(x)−n(z) and (x−z)/Q.
-/

open Real

namespace StrengthsOfVibrationalBandSystemsAnd

/-- The strength n(x) − n(z) of a difference system equals x − z, which is Q times its cold-band strength, multiplied by (1 + n(x))(1 + n(z)). -/
theorem difference_strength_eq_cold_band_mul_factors (x z : ℝ) (hx : 0 < x) (hz : 0 < z) (hne : 1 - x ≠ 0) (hne1 : 1 - z ≠ 0) :
    x / (1 - x) - z / (1 - z) = (x - z) * (1 + x / (1 - x)) * (1 + z / (1 - z)) := by
  field_simp
  ring

/-- For a fundamental, 1 − x, which is Q times the cold-band strength, multiplied by 1 + n(x) equals 1, the strength of the whole system. -/
theorem fundamental_cold_band_mul_factors_eq_one (x : ℝ) (hx : 0 < x) (hne : 1 - x ≠ 0) :
    (1 - x) * (1 + x / (1 - x)) = 1 := by
  field_simp
  ring

/-- The strength 1 + 2n(x) of a first-overtone system equals 1 − x², which is Q times its cold-band strength, multiplied by (1 + n(x))². -/
theorem overtone_strength_eq_cold_band_mul_factors (x : ℝ) (hx : 0 < x) (hne : 1 - x ≠ 0) :
    1 + 2 * x / (1 - x) = (1 - x ^ 2) * (1 + x / (1 - x)) ^ 2 := by
  field_simp
  ring

/-- The strength 1 + n(x) + n(z) of a sum system equals 1 − xz, which is Q times its cold-band strength, multiplied by (1 + n(x))(1 + n(z)). -/
theorem sum_strength_eq_cold_band_mul_factors (x z : ℝ) (hx : 0 < x) (hz : 0 < z) (hne : 1 - x ≠ 0) (hne1 : 1 - z ≠ 0) :
    1 + x / (1 - x) + z / (1 - z) = (1 - x * z) * (1 + x / (1 - x)) * (1 + z / (1 - z)) := by
  field_simp
  ring

end StrengthsOfVibrationalBandSystemsAnd
